import Mathlib

/-!
# Tribocorrosion of copper: identities for regular and Poisson contacts

A point on a copper surface is scratched repeatedly in a passivating slurry. Each instantaneous contact strips the passive film and restarts the anodic current density i(t) = ip + (i0 − ip) exp(−t/τ), where t is the time since that contact, τ the repassivation time, and i0 > ip ≥ 0 the initial and passive current densities. The variable u = T/τ > 0 is the mean contact interval T divided by τ.

With J the long-run mean current density, the transient share is G = (J − ip)/(i0 − ip). Taken as given are G_R = (1 − exp(−u))/u for equally spaced contacts and G_P = 1/(1 + u) for Poisson contacts. The auxiliary function K(u) = u + log(1 + 2u) − 3 log(1 + u), with log the natural logarithm, arises in locating the maximum of G_R − G_P over u.
-/

open Real

namespace TribocorrosionOfCopperIdentitiesForRegular

/-- The transient share for Poisson contacts, 1/(1 + u), equals the slow-contact terms 1/u − 1/u² plus the exact remainder 1/(u²(1 + u)), for every u > 0. -/
theorem poisson_share_slow_contact_expansion_with_remainder (u : ℝ) (hu : 0 < u) :
    1 / (1 + u) = 1 / u - 1 / u ^ 2 + 1 / (u ^ 2 * (1 + u)) := by
  field_simp
  ring

/-- For u > 0, the transient share for regular contacts minus that for Poisson contacts at the same mean interval equals (1 − (1 + u) exp(−u))/(u(1 + u)). -/
theorem regular_minus_poisson_share_eq (u : ℝ) (hu : 0 < u) :
    (1 - exp (-u)) / u - 1 / (1 + u) = (1 - (1 + u) * exp (-u)) / (u * (1 + u)) := by
  field_simp
  ring

/-- For u > 0, the derivative with respect to u of the auxiliary function K(u) = u + log(1 + 2u) − 3 log(1 + u) equals u(2u − 1)/((1 + u)(1 + 2u)). -/
theorem deriv_share_difference_auxiliary_function (u : ℝ) (hu : 0 < u) :
    deriv (fun u ↦ u + log (1 + 2 * u) - 3 * log (1 + u)) u = u * (2 * u - 1) / ((1 + u) * (1 + 2 * u)) := by
  have hder : HasDerivAt (fun u ↦ u + log (1 + 2 * u) - 3 * log (1 + u)) _ u :=
    ((hasDerivAt_id' _).fun_add ((((hasDerivAt_id' _).const_mul 2).const_add 1).log (by positivity))).fun_sub ((((hasDerivAt_id' _).const_add 1).log (by positivity)).const_mul 3)
  rw [hder.deriv]
  field_simp
  ring

end TribocorrosionOfCopperIdentitiesForRegular
